import Mathlib

/-!
# Electron profiles and edge flux in the p-body of a SiC MOSFET

Under forward bias, electrons leak from the drift layer of a SiC MOSFET into its p-body. The body is modelled as a uniform, quasi-neutral, one-dimensional layer, steady, isothermal and in low injection. Position x runs from the edge of the junction's space-charge layer, x = 0, to the contact at depth x = ws. Ds is the electron diffusion coefficient and Ls = √(Ds·τ) the diffusion length, with τ the electron lifetime; ws, Ls and Ds are positive.

The excess electron density δ obeys Ds·d²δ/dx² = δ/τ. The theorems take its solutions δ(x)/δ(0) as given: sinh((ws − x)/Ls)/sinh(ws/Ls) for an ohmic contact, where δ vanishes, and cosh((ws − x)/Ls)/cosh(ws/Ls) for an electron-blocking contact, where dδ/dx vanishes. Multiplying the x-derivative of such a normalised profile by −Ds gives the electron flux toward the contact per unit edge density δ(0).
-/

open Real

namespace ElectronProfilesAndEdgeFluxIn

/-- The normalised excess electron profile for an ohmic contact equals 1 at the edge of the space-charge layer, x = 0. -/
theorem ohmic_profile_eq_one_at_edge (ws Ls : ℝ) (hws : 0 < ws) (hLs : 0 < Ls) :
    sinh ((ws - 0) / Ls) / sinh (ws / Ls) = 1 := by
  field_simp
  ring

/-- The normalised excess electron profile for an ohmic contact is zero at the contact, x = ws. -/
theorem ohmic_profile_vanishes_at_contact (ws Ls : ℝ) (hws : 0 < ws) (hLs : 0 < Ls) :
    sinh ((ws - ws) / Ls) / sinh (ws / Ls) = 0 := by
  norm_num

/-- For the ohmic-contact profile, the electron diffusion flux at x = 0, per unit excess density there, is Ds/(Ls·tanh(ws/Ls)). -/
theorem ohmic_profile_flux_at_edge (ws Ls Ds : ℝ) (hws : 0 < ws) (hLs : 0 < Ls) (hDs : 0 < Ds) :
    (-Ds) * deriv (fun x ↦ sinh ((ws - x) / Ls) / sinh (ws / Ls)) 0 = Ds / (Ls * tanh (ws / Ls)) := by
  have hder : HasDerivAt (fun x ↦ sinh ((ws - x) / Ls) / sinh (ws / Ls)) _ 0 :=
    (((hasDerivAt_id' _).const_sub ws).div_const Ls).sinh.div_const (sinh (ws / Ls))
  rw [hder.deriv]
  simp only [Real.sinh_eq, Real.cosh_eq, Real.tanh_eq_sinh_div_cosh]
  field_simp
  ring

/-- The normalised excess electron profile for a blocking contact has zero slope at the contact, x = ws. -/
theorem blocking_profile_slope_vanishes_at_contact (ws Ls : ℝ) (hws : 0 < ws) (hLs : 0 < Ls) :
    deriv (fun x ↦ cosh ((ws - x) / Ls) / cosh (ws / Ls)) ws = 0 := by
  have hder : HasDerivAt (fun x ↦ cosh ((ws - x) / Ls) / cosh (ws / Ls)) _ ws :=
    (((hasDerivAt_id' _).const_sub ws).div_const Ls).cosh.div_const (cosh (ws / Ls))
  rw [hder.deriv]
  norm_num

/-- For the blocking-contact profile, the electron diffusion flux at x = 0, per unit excess density there, is Ds·tanh(ws/Ls)/Ls. -/
theorem blocking_profile_flux_at_edge (ws Ls Ds : ℝ) (hws : 0 < ws) (hLs : 0 < Ls) (hDs : 0 < Ds) :
    (-Ds) * deriv (fun x ↦ cosh ((ws - x) / Ls) / cosh (ws / Ls)) 0 = Ds * tanh (ws / Ls) / Ls := by
  have hder : HasDerivAt (fun x ↦ cosh ((ws - x) / Ls) / cosh (ws / Ls)) _ 0 :=
    (((hasDerivAt_id' _).const_sub ws).div_const Ls).cosh.div_const (cosh (ws / Ls))
  rw [hder.deriv]
  simp only [Real.sinh_eq, Real.cosh_eq, Real.tanh_eq_sinh_div_cosh]
  field_simp
  ring

end ElectronProfilesAndEdgeFluxIn
